import Mathlib

/-!
# Hard spheres: truncated virial series, logarithmic slope of the cavity function and Percus–Yevick contact value

A bulk fluid of classical hard spheres of diameter σ has number density ρ. The symbol et is the packing fraction η = πρσ³/6, so 6·et/π is ρσ³. The cavity function y(r) equals the pair distribution function g(r) outside the core and continues it inside.

The following are taken as given. The compressibility factor Z = P/(ρk_BT) has the virial series Z = 1 + B₂ρ + B₃ρ² + …, with B₂ = 2πσ³/3 and B₃ = 5π²σ⁶/18. The virial theorem gives Z = 1 + 4ηg(σ⁺), and the zero-separation theorem gives σ d(ln y)/dr = −6ηg(σ⁺) at r = 0⁺.

For s = r/σ ≤ 1, the Percus–Yevick cavity function is λ₁ − 6ηλ₂s + ηλ₁s³/2, with λ₁ = (1 + 2η)²/(1 − η)⁴ and λ₂ = (1 + η/2)²/(1 − η)⁴. The symbol gPY is the Percus–Yevick contact value (1 + η/2)/(1 − η)².
-/

open Real

namespace HardSpheresTruncatedVirialSeriesLogarithmic

/-- For packing fraction η > 0, the virial terms B₂ρ + B₃ρ² of hard spheres, with ρσ³ = 6η/π, equal 4η + 10η². -/
theorem second_and_third_virial_terms_in_packing_fraction (et : ℝ) (het : 0 < et) :
    2 * π / 3 * (6 * et / π) + 5 * π ^ 2 / 18 * (6 * et / π) ^ 2 = 4 * et + 10 * et ^ 2 := by
  field_simp
  ring

/-- For η > 0 and with Z − 1 truncated to 4η + 10η², the expression −6η(Z − 1)/(4η) for the logarithmic slope σ d(ln y)/dr at r = 0⁺ equals −6η − 15η². -/
theorem log_cavity_slope_from_truncated_virial_series (et : ℝ) (het : 0 < et) :
    (-6) * et * (4 * et + 10 * et ^ 2) / (4 * et) = (-6) * et - 15 * et ^ 2 := by
  field_simp
  ring

/-- For η > 0 and η ≠ 1, the Percus–Yevick cavity polynomial λ₁ − 6ηλ₂s + ηλ₁s³/2, evaluated at contact (s = 1), equals the contact value gPY = (1 + η/2)/(1 − η)². -/
theorem percus_yevick_cavity_function_at_contact_eq_contact_value (et gPY : ℝ) (het : 0 < et) (hne : (1 - et) ^ 2 ≠ 0) (hne1 : (1 - et) ^ 4 ≠ 0)
    (egPY : gPY = (1 + et / 2) / (1 - et) ^ 2) :
    (1 + 2 * et) ^ 2 / (1 - et) ^ 4 - 6 * et * ((1 + et / 2) ^ 2 / (1 - et) ^ 4) * 1 + et * ((1 + 2 * et) ^ 2 / (1 - et) ^ 4) * 1 ^ 3 / 2 = gPY := by
  subst egPY
  grind

end HardSpheresTruncatedVirialSeriesLogarithmic
